import Mathlib

/-!
# Rollett stability factor with coupled source and load

A linear two-port with admittances yᵢⱼ is terminated at both ports, at fixed frequency. The total admittances at ports 1 and 2, termination included, are A = ar + j·ai and C = cr + j·ci.

Rollett's stability factor is K = (2·G1·G2 − Re P)/|P|, with P = y₁₂y₂₁, G1 = Re y₁₁ and G2 = Re y₂₂. Without coupling, y₁₂ = a1 + j·b1, y₂₁ = a2 + j·b2, P has magnitude Pm0, real part Pr0 and imaginary part Pi0, and K is Kg. A lossless susceptance t between the live terminals of the ports turns y₁₂ and y₂₁ into y₁₂ − jt and y₂₁ − jt.

In a quasi-static common-gate transistor model without series elements, sm is the transconductance, sd the output conductance, sx the drain-gate shunt conductance and sB the total drain-source susceptance, coupling included.
-/

open Real

namespace RollettStabilityFactorWithCoupledSource

/-- Twice the product of the real parts of the total port admittances A and C equals Re(AC) + Re(AC*), written out in real and imaginary parts. -/
theorem two_mul_re_mul_re_eq_re_mul_add_re_mul_conj (ar ai cr ci : ℝ) (har : 0 < ar) (hai : 0 < ai) (hcr : 0 < cr) (hci : 0 < ci) :
    2 * ar * cr = ar * cr - ai * ci + (ar * cr + ai * ci) := by
  ring

/-- For y₁₂ and y₂₁ with positive real and imaginary parts, the derivative of K with respect to the coupling susceptance t at t = 0 is −[Im S + K·Im(P*S)/|P|]/|P|, where S = y₁₂ + y₂₁ and K and P are taken without coupling. -/
theorem deriv_stability_factor_at_zero_coupling (a1 a2 b1 b2 G1 G2 Pm0 Pr0 Kg Pi0 : ℝ) (ha1 : 0 < a1) (ha2 : 0 < a2) (hb1 : 0 < b1)
    (hb2 : 0 < b2) (hG1 : 0 < G1) (hG2 : 0 < G2)
    (hne : √((a1 ^ 2 + (b1 - 0) ^ 2) * (a2 ^ 2 + (b2 - 0) ^ 2)) ≠ 0)
    (ePm0 : Pm0 = √((a1 ^ 2 + b1 ^ 2) * (a2 ^ 2 + b2 ^ 2))) (ePr0 : Pr0 = a1 * a2 - b1 * b2)
    (eKg : Kg = (2 * G1 * G2 - Pr0) / Pm0) (ePi0 : Pi0 = a1 * b2 + a2 * b1) :
    deriv (fun t ↦ (2 * G1 * G2 - (a1 * a2 - (b1 - t) * (b2 - t))) / √((a1 ^ 2 + (b1 - t) ^ 2) * (a2 ^ 2 + (b2 - t) ^ 2))) 0 = (-(b1 + b2 + Kg * (Pr0 * (b1 + b2) - Pi0 * (a1 + a2)) / Pm0)) / Pm0 := by
  subst ePi0 eKg ePr0 ePm0
  have hder : HasDerivAt (fun t ↦ (2 * G1 * G2 - (a1 * a2 - (b1 - t) * (b2 - t))) / √((a1 ^ 2 + (b1 - t) ^ 2) * (a2 ^ 2 + (b2 - t) ^ 2))) _ 0 :=
    (((((hasDerivAt_id' _).const_sub b1).fun_mul ((hasDerivAt_id' _).const_sub b2)).const_sub (a1 * a2)).const_sub (2 * G1 * G2)).fun_div ((((((hasDerivAt_id' _).const_sub b1).fun_pow 2).const_add (a1 ^ 2)).fun_mul ((((hasDerivAt_id' _).const_sub b2).fun_pow 2).const_add (a2 ^ 2))).sqrt (by positivity)) (by positivity)
  rw [hder.deriv]
  field_simp
  ring

/-- For the common-gate stage, the squared numerator of K minus its squared denominator equals a term independent of the drain-source susceptance sB minus (sm² − 4(sm + sd)sx)·sB². -/
theorem common_gate_sq_numerator_sub_sq_denominator (sm sd sx sB : ℝ) (hsm : 0 < sm) (hsd : 0 < sd) (hsx : 0 < sx) (hsB : 0 < sB) :
    ((sm + sd) * (sd + 2 * sx) + sB ^ 2) ^ 2 - (sd ^ 2 + sB ^ 2) * ((sm + sd) ^ 2 + sB ^ 2) = 4 * (sm + sd) ^ 2 * sx * (sd + sx) - (sm ^ 2 - 4 * (sm + sd) * sx) * sB ^ 2 := by
  ring

end RollettStabilityFactorWithCoupledSource
